import Mathlib

/-!
# Fields, radiated power and forces in a radiating pinch column

An infinitely long, isothermal, optically thin plasma column of radius a carries the current cur with uniform current density js, confined by its azimuthal magnetic field Bs at radius r. Its pressure is parabolic, with axial value pzero. In SI units, mu is the vacuum permeability, es the resistivity, Zs the ion charge number, ms the ion mass, and th = (1+Zs)·k_B·T, the pressure divided by the ion density n. With radiation coefficient Ls, the emission per volume is Zs·Ls·n²; Prs is the radiated power per length. Nben is the number of ions per length from the Bennett relation. At the critical current Ics, Ohmic heating equals radiation. Both ad and adot denote da/dt at constant current: ad is any positive rate, adot the slow-motion rate from energy balance. The formulas for these quantities are taken as given.
-/

open Real

namespace FieldsRadiatedPowerAndForcesIn

/-- For the field B = mu·js·r/2 inside the column, with js = cur/(π·a²), the expression (1/(mu·r))·d(r·B)/dr equals the current density js, as Ampère's law requires. -/
theorem azimuthal_field_satisfies_ampere_law (r a cur mu js : ℝ) (hr : 0 < r) (ha : 0 < a) (hcur : 0 < cur) (hmu : 0 < mu)
    (ejs : js = cur / (π * a ^ 2)) :
    deriv (fun r ↦ r * (mu * (cur / (π * a ^ 2)) * r / 2)) r / (mu * r) = js := by
  subst ejs
  have hder : HasDerivAt (fun r ↦ r * (mu * (cur / (π * a ^ 2)) * r / 2)) _ r :=
    (hasDerivAt_id' _).fun_mul (((hasDerivAt_id' _).const_mul (mu * (cur / (π * a ^ 2)))).div_const 2)
  rw [hder.deriv]
  field_simp
  ring

/-- With the Bennett line density Nben = mu·cur²/(8π·th), the radiated power per length written as 4·Zs·Ls·Nben²/(3π·a²) equals its form in terms of the current, Prs = Zs·Ls·mu²·cur⁴/(48π³·th²·a²). -/
theorem radiated_power_from_line_density_eq_power_from_current (a cur th Ls Zs mu Nben Prs : ℝ) (ha : 0 < a) (hcur : 0 < cur) (hth : 0 < th)
    (hLs : 0 < Ls) (hZs : 0 < Zs) (hmu : 0 < mu) (eNben : Nben = mu * cur ^ 2 / (8 * π * th))
    (ePrs : Prs = Zs * Ls * mu ^ 2 * cur ^ 4 / (48 * π ^ 3 * th ^ 2 * a ^ 2)) :
    4 * Zs * Ls * Nben ^ 2 / (3 * π * a ^ 2) = Prs := by
  subst ePrs eNben
  ring

/-- In a column expanding at the rate ad at constant current, take B = mu·cur·r/(2π·a²) and the axial electric field E = es·cur/(π·a²) − v·B, with radial velocity v = ad·r/a. Then ∂E/∂r = (∂B/∂a)·ad, which is Faraday's law. -/
theorem expanding_column_fields_satisfy_faraday_law (r a cur es mu ad : ℝ) (hr : 0 < r) (ha : 0 < a) (hcur : 0 < cur) (hes : 0 < es)
    (hmu : 0 < mu) (had : 0 < ad) :
    deriv (fun r ↦ es * (cur / (π * a ^ 2)) - ad / a * r * (mu * (cur / (π * a ^ 2)) * r / 2)) r = deriv (fun a ↦ mu * (cur / (π * a ^ 2)) * r / 2) a * ad := by
  have hder1 : HasDerivAt (fun r ↦ es * (cur / (π * a ^ 2)) - ad / a * r * (mu * (cur / (π * a ^ 2)) * r / 2)) _ r :=
    (((hasDerivAt_id' _).const_mul (ad / a)).fun_mul (((hasDerivAt_id' _).const_mul (mu * (cur / (π * a ^ 2)))).div_const 2)).const_sub (es * (cur / (π * a ^ 2)))
  have hder2 : HasDerivAt (fun a ↦ mu * (cur / (π * a ^ 2)) * r / 2) _ a :=
    ((((hasDerivAt_const _ cur).fun_div (((hasDerivAt_id' _).fun_pow 2).const_mul π) (by positivity)).const_mul mu).mul_const r).div_const 2
  rw [hder1.deriv, hder2.deriv]
  field_simp
  ring

/-- With the Bennett line density, the magnetic force per volume js·Bs equals 2·th·n₀·r/a², where n₀ = 2·Nben/(π·a²) is the ion density on the axis. -/
theorem magnetic_force_density_in_terms_of_axial_density (r a cur th mu js Bs Nben : ℝ) (hr : 0 < r) (ha : 0 < a) (hcur : 0 < cur) (hth : 0 < th)
    (hmu : 0 < mu) (ejs : js = cur / (π * a ^ 2)) (eBs : Bs = mu * js * r / 2)
    (eNben : Nben = mu * cur ^ 2 / (8 * π * th)) :
    js * Bs = 2 * th * (2 * Nben / (π * a ^ 2)) * r / a ^ 2 := by
  subst eNben eBs ejs
  field_simp
  ring

/-- Take the inertial force per volume as ms·n₀·r·|d²a/dt²|/a, with the axial density n₀ = pzero/th, with adot²/a for |d²a/dt²|, and with adot = (4·es/(mu·a))·(1 − cur²/Ics²). Its ratio to the magnetic force per volume js·Bs equals (8·ms·es²/(mu²·th·a²))·(1 − cur²/Ics²)². -/
theorem inertial_to_magnetic_force_ratio_at_axial_density (r a cur th es Ls Zs mu ms js Bs Ics adot pzero : ℝ) (hr : 0 < r) (ha : 0 < a)
    (hcur : 0 < cur) (hth : 0 < th) (hes : 0 < es) (hLs : 0 < Ls) (hZs : 0 < Zs)
    (hmu : 0 < mu) (hms : 0 < ms) (ejs : js = cur / (π * a ^ 2)) (eBs : Bs = mu * js * r / 2)
    (eIcs : Ics = 4 * √3 * π * th / mu * √(es / (Zs * Ls)))
    (eadot : adot = 4 * es / (mu * a) * (1 - cur ^ 2 / Ics ^ 2))
    (epzero : pzero = mu * cur ^ 2 / (4 * π ^ 2 * a ^ 2)) :
    ms * (pzero / th) * r * (adot ^ 2 / a) / a / (js * Bs) = 8 * ms * es ^ 2 / (mu ^ 2 * th * a ^ 2) * (1 - cur ^ 2 / Ics ^ 2) ^ 2 := by
  subst epzero eadot eIcs eBs ejs
  field_simp
  ring

end FieldsRadiatedPowerAndForcesIn
